import Mathlib

/-!
# Interface pressures in the vapour growth of a ternary alloy

A crystal ABₓC₁₋ₓ grows from a vapour of A atoms and molecules Bₙ and Cₙ in a carrier gas. Each species crosses a stagnant layer by steady diffusion, without reaction and at uniform temperature. The deposit takes up B and C atoms in the ratio x : (1 − x).

dB and dC are the diffusivities of Bₙ and Cₙ, and qB and qC their feed pressures outside the layer. Ss = dB·qB + dC·qC is the weighted supply, and fs = dB·qB/Ss the weighted feed fraction of Bₙ. The utilisation u is the sum of diffusivity times pressure drop across the layer for Bₙ and Cₙ, divided by Ss. The positive numbers a and b stand for diffusivity times interface pressure, divided by Ss, for Bₙ and Cₙ respectively.
-/

open Real

namespace InterfacePressuresInTheVapourGrowth

/-- With the interface pressures of Bₙ and Cₙ in their factored form, the sum of diffusivity times interface pressure equals (1 − u)·Ss, provided fs is not 1. -/
theorem weighted_interface_pressures_sum_to_unused_supply (x u dB dC qB qC Ss fs : ℝ) (hx : 0 < x) (hu : 0 < u) (hdB : 0 < dB) (hdC : 0 < dC)
    (hqB : 0 < qB) (hqC : 0 < qC) (hne : 1 - fs ≠ 0) (eSs : Ss = dB * qB + dC * qC)
    (efs : fs = dB * qB / Ss) :
    dB * qB * (1 - u * x / fs) + dC * qC * (1 - u * (1 - x) / (1 - fs)) = (1 - u) * Ss := by
  subst efs eSs
  field_simp
  ring

/-- For positive a and b, the difference between 1/a + 1/b and 4/(a + b) equals (a − b)² divided by a·b·(a + b). -/
theorem reciprocal_sum_minus_four_over_sum (a b : ℝ) (ha : 0 < a) (hb : 0 < b) :
    1 / a + 1 / b - 4 / (a + b) = (a - b) ^ 2 / (a * b * (a + b)) := by
  field_simp
  ring

end InterfacePressuresInTheVapourGrowth
